import Mathlib

/-!
# Bond-order conservation model of the dissociation of adsorbed AB

A molecule AB adsorbed on a surface dissociates into adsorbed atoms A and B, with heats of adsorption qa and qb. An atom with heat of adsorption Q and surface bond order y is assigned the Morse energy −Q(2y − y²), relative to free atoms. When the A–B bond order has fallen to zero, the atoms share one unit of surface bond order: x for A and 1 − x for B. Their total energy is pair, and its minimum over x is the crossing level. The energy w takes adsorbed AB to free atoms. The midpoint energy, measured from adsorbed AB, lies halfway between adsorbed AB and the crossing level. It is the model's dissociation barrier when it lies below neither the reactant nor the product level. Further, s = qa + qb and d = (qa − qb)/(qa + qb).
-/

open Real

namespace BondOrderConservationModelOfThe

/-- The energy of two atoms sharing one unit of surface bond order equals −(qa + qb), the energy of the atoms adsorbed far apart, plus the sharing terms qa(1 − x)² and qb·x². -/
theorem pair_energy_eq_separate_atoms_plus_sharing_cost (qa qb x pair : ℝ) (hqa : 0 < qa) (hqb : 0 < qb) (hx : 0 < x)
    (epair : pair = (-qa) * (2 * x - x ^ 2) - qb * (2 * (1 - x) - (1 - x) ^ 2)) :
    pair = (-(qa + qb)) + qa * (1 - x) ^ 2 + qb * x ^ 2 := by
  subst epair
  ring

/-- When the surface bond order of A is qa/(qa + qb), the pair energy is −(qa + qb) + qa·qb/(qa + qb). -/
theorem pair_energy_at_proportional_sharing (qa qb : ℝ) (hqa : 0 < qa) (hqb : 0 < qb) :
    (-qa) * (2 * (qa / (qa + qb)) - (qa / (qa + qb)) ^ 2) - qb * (2 * (1 - qa / (qa + qb)) - (1 - qa / (qa + qb)) ^ 2) = (-(qa + qb)) + qa * qb / (qa + qb) := by
  field_simp
  ring

/-- For heats of adsorption s(1 + d)/2 and s(1 − d)/2, with d positive, the midpoint energy equals w/2 − (3 + d²)s/8. -/
theorem midpoint_energy_in_terms_of_total_binding_and_asymmetry (w s d : ℝ) (hw : 0 < w) (hs : 0 < s) (hd : 0 < d) :
    (w - s + s * (1 + d) / 2 * (s * (1 - d) / 2) / s) / 2 = w / 2 - (3 + d ^ 2) * s / 8 := by
  field_simp
  ring

end BondOrderConservationModelOfThe
